import Mathlib

/-!
# Double reactions and film thickness in polyurea molecular layer deposition

Polyurea grows by alternating diamine and diisocyanate pulses, starting from ns isocyanate sites per unit area. Each pulse consumes all complementary sites; nothing else creates or removes sites. Constant fractions fa of bound diamines and fb of bound diisocyanates bind at both ends, consuming two sites and leaving none; the rest consume one and leave one of the other kind. The pulses multiply the site density by rAs = (1−fa)/(1+fa) and rBs = (1−fb)/(1+fb), a cycle by Rs = rAs·rBs, so totals over all cycles are first-cycle amounts divided by 1−Rs. A diamine adds volume vs, a diisocyanate ws; Vs = vs(1+fb)+ws(1−fa). Thickness is volume per area: gs is the first cycle's growth, Hs = ns·Vs/(2(fa+fb)) the final thickness. In a variant, the diamine's doubly bound fraction is fa·u, where u is the site density divided by ns.
-/

open Real

namespace DoubleReactionsAndFilmThicknessIn

/-- The diamine and diisocyanate contributions to the growth in the first cycle add up to gs = ns·Vs/((1+fa)(1+fb)). -/
theorem first_cycle_growth (fa fb vs ws ns Vs rAs gs : ℝ) (hfa : 0 < fa) (hfb : 0 < fb) (hvs : 0 < vs)
    (hws : 0 < ws) (hns : 0 < ns) (eVs : Vs = vs * (1 + fb) + ws * (1 - fa))
    (erAs : rAs = (1 - fa) / (1 + fa))
    (egs : gs = ns * (vs / (1 + fa) + rAs * ws / (1 + fb))) :
    gs = ns * Vs / ((1 + fa) * (1 + fb)) := by
  subst egs erAs eVs
  field_simp

/-- The fraction 1−Rs of the sites lost in one cycle equals 2(fa+fb)/((1+fa)(1+fb)). -/
theorem fraction_of_sites_lost_per_cycle (fa fb rAs rBs Rs : ℝ) (hfa : 0 < fa) (hfb : 0 < fb) (erAs : rAs = (1 - fa) / (1 + fa))
    (erBs : rBs = (1 - fb) / (1 + fb)) (eRs : Rs = rAs * rBs) :
    1 - Rs = 2 * (fa + fb) / ((1 + fa) * (1 + fb)) := by
  subst eRs erBs erAs
  field_simp
  ring

/-- The total number of diamines bound per unit area, written as the first-cycle number ns/(1+fa) divided by 1−Rs, equals ns(1+fb)/(2(fa+fb)). -/
theorem total_diamines_bound (fa fb ns rAs rBs Rs : ℝ) (hfa : 0 < fa) (hfb : 0 < fb) (hns : 0 < ns) (hne : 1 - Rs ≠ 0)
    (erAs : rAs = (1 - fa) / (1 + fa)) (erBs : rBs = (1 - fb) / (1 + fb))
    (eRs : Rs = rAs * rBs) :
    ns / (1 + fa) / (1 - Rs) = ns * (1 + fb) / (2 * (fa + fb)) := by
  subst eRs erBs erAs
  grind

/-- The total number of diisocyanates bound per unit area, written as the first-cycle number ns·rAs/(1+fb) divided by 1−Rs, equals ns(1−fa)/(2(fa+fb)). -/
theorem total_diisocyanates_bound (fa fb ns rAs rBs Rs : ℝ) (hfa : 0 < fa) (hfb : 0 < fb) (hns : 0 < ns) (hne : 1 - Rs ≠ 0)
    (erAs : rAs = (1 - fa) / (1 + fa)) (erBs : rBs = (1 - fb) / (1 + fb))
    (eRs : Rs = rAs * rBs) :
    ns * rAs / (1 + fb) / (1 - Rs) = ns * (1 - fa) / (2 * (fa + fb)) := by
  subst eRs erBs erAs
  grind

/-- The total number of doubly bound molecules of both kinds per unit area, written as their first-cycle number divided by 1−Rs, equals ns/2, half the starting site density. -/
theorem doubly_bound_total_is_half_the_starting_sites (fa fb ns rAs rBs Rs : ℝ) (hfa : 0 < fa) (hfb : 0 < fb) (hns : 0 < ns) (hne : 1 - Rs ≠ 0)
    (erAs : rAs = (1 - fa) / (1 + fa)) (erBs : rBs = (1 - fb) / (1 + fb))
    (eRs : Rs = rAs * rBs) :
    (fa * ns / (1 + fa) + fb * ns * rAs / (1 + fb)) / (1 - Rs) = ns / 2 := by
  subst eRs erBs erAs
  grind

/-- The derivative of the final thickness with respect to the diamine's doubly bound fraction fa is −ns(1+fb)(vs+ws)/(2(fa+fb)²). -/
theorem final_thickness_derivative_in_diamine_fraction (fa fb vs ws ns : ℝ) (hfa : 0 < fa) (hfb : 0 < fb) (hvs : 0 < vs) (hws : 0 < ws)
    (hns : 0 < ns) :
    deriv (fun fa ↦ ns * (vs * (1 + fb) + ws * (1 - fa)) / (2 * (fa + fb))) fa = (-ns) * (1 + fb) * (vs + ws) / (2 * (fa + fb) ^ 2) := by
  have hder : HasDerivAt (fun fa ↦ ns * (vs * (1 + fb) + ws * (1 - fa)) / (2 * (fa + fb))) _ fa :=
    (((((hasDerivAt_id' _).const_sub 1).const_mul ws).const_add (vs * (1 + fb))).const_mul ns).fun_div (((hasDerivAt_id' _).add_const fb).const_mul 2) (by positivity)
  rw [hder.deriv]
  field_simp
  ring

/-- The logarithmic response of the final thickness to the diamine's doubly bound fraction, (fa/Hs)·∂Hs/∂fa, equals −fa(1+fb)(vs+ws)/((fa+fb)Vs). -/
theorem final_thickness_log_response_to_diamine_fraction (fa fb vs ws ns Vs Hs : ℝ) (hfa : 0 < fa) (hfb : 0 < fb) (hvs : 0 < vs) (hws : 0 < ws)
    (hns : 0 < ns) (hne : Hs ≠ 0) (hne1 : (fa + fb) * Vs ≠ 0)
    (eVs : Vs = vs * (1 + fb) + ws * (1 - fa)) (eHs : Hs = ns * Vs / (2 * (fa + fb))) :
    fa * deriv (fun fa ↦ ns * (vs * (1 + fb) + ws * (1 - fa)) / (2 * (fa + fb))) fa / Hs = (-fa) * (1 + fb) * (vs + ws) / ((fa + fb) * Vs) := by
  subst eHs eVs
  have hder : HasDerivAt (fun fa ↦ ns * (vs * (1 + fb) + ws * (1 - fa)) / (2 * (fa + fb))) _ fa :=
    (((((hasDerivAt_id' _).const_sub 1).const_mul ws).const_add (vs * (1 + fb))).const_mul ns).fun_div (((hasDerivAt_id' _).add_const fb).const_mul 2) (by positivity)
  rw [hder.deriv]
  field_simp
  ring

/-- The derivative of the final thickness with respect to the diisocyanate's doubly bound fraction fb is −ns(1−fa)(vs+ws)/(2(fa+fb)²). -/
theorem final_thickness_derivative_in_diisocyanate_fraction (fa fb vs ws ns : ℝ) (hfa : 0 < fa) (hfb : 0 < fb) (hvs : 0 < vs) (hws : 0 < ws)
    (hns : 0 < ns) :
    deriv (fun fb ↦ ns * (vs * (1 + fb) + ws * (1 - fa)) / (2 * (fa + fb))) fb = (-ns) * (1 - fa) * (vs + ws) / (2 * (fa + fb) ^ 2) := by
  have hder : HasDerivAt (fun fb ↦ ns * (vs * (1 + fb) + ws * (1 - fa)) / (2 * (fa + fb))) _ fb :=
    (((((hasDerivAt_id' _).const_add 1).const_mul vs).add_const (ws * (1 - fa))).const_mul ns).fun_div (((hasDerivAt_id' _).const_add fa).const_mul 2) (by positivity)
  rw [hder.deriv]
  field_simp
  ring

/-- In the variant with doubly bound fraction fa·u, a diamine pulse that takes the relative site density from u to u(1−fa·u)/(1+fa·u) changes its reciprocal by 2fa/(1−fa·u). -/
theorem reciprocal_site_density_change_per_diamine_pulse (fa u : ℝ) (hfa : 0 < fa) (hu : 0 < u) (hne : u * (1 - fa * u) ≠ 0)
    (hne1 : 1 - fa * u ≠ 0) :
    (1 + fa * u) / (u * (1 - fa * u)) - 1 / u = 2 * fa / (1 - fa * u) := by
  field_simp
  ring

end DoubleReactionsAndFilmThicknessIn
